import Mathlib

/-!
# Wrinkling of a compressed stiff skin on a soft elastic resist

A thin elastic skin (thickness t, compressive stress s0) wrinkles as Amp·cos(kx) on a deep elastic resist, in plane strain; x runs along the interface, z into the resist. Ms, Mf are the plane-strain moduli of skin and resist; nu, Gm the resist's Poisson ratio and shear modulus. The resist's stresses sxx, szz, sxz (tension positive) contain constants a, b.

Without interfacial shear, a = b = pa; Us, Uf are the skin and resist energies, Um their sum expressed through the membrane strain mm = k²Amp²/4, and Sig is the instability stress at wavenumber k.

With full bonding, a = ab, b = bb; the skin's midplane and underside move along x by Bt·sin(kx) and Vt·sin(kx); Ufb is the resist energy, chiS and gamS its nu-dependent coefficients; q is the critical wavenumber times t.

Energies are per area, period-averaged, measured from the flat state.
-/

open Real

namespace WrinklingOfACompressedStiffSkin

/-- The resist's Young's modulus Mf·(1 − nu²), divided by 2(1 + nu), equals the shear modulus Gm = (1 − nu)·Mf/2. -/
theorem shear_modulus_from_plane_strain_modulus (Mf nu Gm : ℝ) (hMf : 0 < Mf) (hnu : 0 < nu) (eGm : Gm = (1 - nu) * Mf / 2) :
    Mf * (1 - nu ^ 2) / (2 * (1 + nu)) = Gm := by
  subst eGm
  field_simp
  ring

/-- The resist displacement u_x = [a − 2(1 − nu)b + bkz]·exp(−kz)·sin(kx)/(2·Gm·k) and the given stresses satisfy the plane-strain Hooke's law 2·Gm·∂u_x/∂x = (1 − nu)·sxx − nu·szz. -/
theorem tangential_displacement_satisfies_hooke_law (x z k Mf a b nu Gm sxx szz : ℝ) (hx : 0 < x) (hz : 0 < z) (hk : 0 < k) (hMf : 0 < Mf)
    (hnu : 0 < nu) (hne : 2 * ((1 - nu) * Mf / 2) * k ≠ 0) (eGm : Gm = (1 - nu) * Mf / 2)
    (esxx : sxx = (a - 2 * b + b * k * z) * exp ((-k) * z) * cos (k * x))
    (eszz : szz = (-(a + b * k * z)) * exp ((-k) * z) * cos (k * x)) :
    2 * Gm * deriv (fun x ↦ (a - 2 * (1 - nu) * b + b * k * z) * exp ((-k) * z) * sin (k * x) / (2 * ((1 - nu) * Mf / 2) * k)) x = (1 - nu) * sxx - nu * szz := by
  subst eszz esxx eGm
  have hder : HasDerivAt (fun x ↦ (a - 2 * (1 - nu) * b + b * k * z) * exp ((-k) * z) * sin (k * x) / (2 * ((1 - nu) * Mf / 2) * k)) _ x :=
    (((hasDerivAt_id' _).const_mul k).sin.const_mul ((a - 2 * (1 - nu) * b + b * k * z) * exp ((-k) * z))).div_const (2 * ((1 - nu) * Mf / 2) * k)
  rw [hder.deriv]
  grind

/-- The resist displacement u_z = [a + (1 − 2·nu)b + bkz]·exp(−kz)·cos(kx)/(2·Gm·k) and the given stresses satisfy the plane-strain Hooke's law 2·Gm·∂u_z/∂z = (1 − nu)·szz − nu·sxx. -/
theorem normal_displacement_satisfies_hooke_law (x z k Mf a b nu Gm sxx szz : ℝ) (hx : 0 < x) (hz : 0 < z) (hk : 0 < k) (hMf : 0 < Mf)
    (hnu : 0 < nu) (hne : 2 * ((1 - nu) * Mf / 2) * k ≠ 0) (eGm : Gm = (1 - nu) * Mf / 2)
    (esxx : sxx = (a - 2 * b + b * k * z) * exp ((-k) * z) * cos (k * x))
    (eszz : szz = (-(a + b * k * z)) * exp ((-k) * z) * cos (k * x)) :
    2 * Gm * deriv (fun z ↦ (a + (1 - 2 * nu) * b + b * k * z) * exp ((-k) * z) * cos (k * x) / (2 * ((1 - nu) * Mf / 2) * k)) z = (1 - nu) * szz - nu * sxx := by
  subst eszz esxx eGm
  have hder : HasDerivAt (fun z ↦ (a + (1 - 2 * nu) * b + b * k * z) * exp ((-k) * z) * cos (k * x) / (2 * ((1 - nu) * Mf / 2) * k)) _ z :=
    (((((hasDerivAt_id' _).const_mul (b * k)).const_add (a + (1 - 2 * nu) * b)).fun_mul ((hasDerivAt_id' _).const_mul (-k)).exp).mul_const (cos (k * x))).div_const (2 * ((1 - nu) * Mf / 2) * k)
  rw [hder.deriv]
  grind

/-- For the resist displacements u_x and u_z, Gm·(∂u_x/∂z + ∂u_z/∂x) equals the shear stress sxz = (b − a − bkz)·exp(−kz)·sin(kx). -/
theorem displacements_reproduce_shear_stress (x z k Mf a b nu Gm sxz : ℝ) (hx : 0 < x) (hz : 0 < z) (hk : 0 < k) (hMf : 0 < Mf)
    (hnu : 0 < nu) (hne : 2 * ((1 - nu) * Mf / 2) * k ≠ 0) (eGm : Gm = (1 - nu) * Mf / 2)
    (esxz : sxz = (b - a - b * k * z) * exp ((-k) * z) * sin (k * x)) :
    Gm * (deriv (fun z ↦ (a - 2 * (1 - nu) * b + b * k * z) * exp ((-k) * z) * sin (k * x) / (2 * ((1 - nu) * Mf / 2) * k)) z + deriv (fun x ↦ (a + (1 - 2 * nu) * b + b * k * z) * exp ((-k) * z) * cos (k * x) / (2 * ((1 - nu) * Mf / 2) * k)) x) = sxz := by
  subst esxz eGm
  have hder1 : HasDerivAt (fun z ↦ (a - 2 * (1 - nu) * b + b * k * z) * exp ((-k) * z) * sin (k * x) / (2 * ((1 - nu) * Mf / 2) * k)) _ z :=
    (((((hasDerivAt_id' _).const_mul (b * k)).const_add (a - 2 * (1 - nu) * b)).fun_mul ((hasDerivAt_id' _).const_mul (-k)).exp).mul_const (sin (k * x))).div_const (2 * ((1 - nu) * Mf / 2) * k)
  have hder2 : HasDerivAt (fun x ↦ (a + (1 - 2 * nu) * b + b * k * z) * exp ((-k) * z) * cos (k * x) / (2 * ((1 - nu) * Mf / 2) * k)) _ x :=
    (((hasDerivAt_id' _).const_mul k).cos.const_mul ((a + (1 - 2 * nu) * b + b * k * z) * exp ((-k) * z))).div_const (2 * ((1 - nu) * Mf / 2) * k)
  rw [hder1.deriv, hder2.deriv]
  grind

/-- With both constants a and b equal to pa = Mf·k·Amp/2, the normal displacement of the resist at depth z is Amp·[1 + kz/(2(1 − nu))]·exp(−kz)·cos(kx). -/
theorem normal_displacement_depth_profile_without_interfacial_shear (x z k Amp Mf nu pa : ℝ) (hx : 0 < x) (hz : 0 < z) (hk : 0 < k) (hAmp : 0 < Amp)
    (hMf : 0 < Mf) (hnu : 0 < nu) (hne : 2 * ((1 - nu) * Mf / 2) * k ≠ 0)
    (hne1 : 2 * (1 - nu) ≠ 0) (epa : pa = Mf * k * Amp / 2) :
    (pa + (1 - 2 * nu) * pa + pa * k * z) * exp ((-k) * z) * cos (k * x) / (2 * ((1 - nu) * Mf / 2) * k) = Amp * (1 + k * z / (2 * (1 - nu))) * exp ((-k) * z) * cos (k * x) := by
  subst epa
  grind

/-- The skin and resist energies add up to a quadratic term t·k²·Amp²·(Sig − s0)/4 and a quartic term Ms·t·k⁴·Amp⁴/32, where Sig = Ms·(kt)²/12 + Mf/(2kt). -/
theorem total_wrinkle_energy_in_terms_of_amplitude (k t Amp Ms Mf s0 Sig Uf Us : ℝ) (hk : 0 < k) (ht : 0 < t) (hAmp : 0 < Amp)
    (hMs : 0 < Ms) (hMf : 0 < Mf) (hs0 : 0 < s0)
    (eSig : Sig = Ms * (k * t) ^ 2 / 12 + Mf / (2 * k * t)) (eUf : Uf = Mf * k * Amp ^ 2 / 8)
    (eUs : Us = (-s0) * t * k ^ 2 * Amp ^ 2 / 4 + Ms * t ^ 3 * k ^ 4 * Amp ^ 2 / 48 + Ms * t * k ^ 4 * Amp ^ 4 / 32) :
    Us + Uf = t * k ^ 2 * Amp ^ 2 / 4 * (Sig - s0) + Ms * t * k ^ 4 * Amp ^ 4 / 32 := by
  subst eUs eUf eSig
  field_simp
  ring

/-- At the amplitude 2√mm/k, the total energy of skin and resist equals Um = t·mm·(Sig − s0) + Ms·t·mm²/2. -/
theorem total_wrinkle_energy_in_terms_of_membrane_strain (k t Ms Mf s0 mm Sig Um : ℝ) (hk : 0 < k) (ht : 0 < t) (hMs : 0 < Ms) (hMf : 0 < Mf)
    (hs0 : 0 < s0) (hmm : 0 < mm) (eSig : Sig = Ms * (k * t) ^ 2 / 12 + Mf / (2 * k * t))
    (eUm : Um = t * mm * (Sig - s0) + Ms * t * mm ^ 2 / 2) :
    (-s0) * t * k ^ 2 * (2 * √mm / k) ^ 2 / 4 + Ms * t ^ 3 * k ^ 4 * (2 * √mm / k) ^ 2 / 48 + Ms * t * k ^ 4 * (2 * √mm / k) ^ 4 / 32 + Mf * k * (2 * √mm / k) ^ 2 / 8 = Um := by
  subst eUm eSig
  field_simp
  rw [Real.sq_sqrt (by positivity)]
  ring

/-- Evaluated at the membrane strain (s0 − Sig)/Ms, the expression for the total energy equals −t·(s0 − Sig)²/(2·Ms). -/
theorem wrinkle_energy_at_equilibrium_membrane_strain (k t Ms Mf s0 Sig : ℝ) (hk : 0 < k) (ht : 0 < t) (hMs : 0 < Ms) (hMf : 0 < Mf)
    (hs0 : 0 < s0) (eSig : Sig = Ms * (k * t) ^ 2 / 12 + Mf / (2 * k * t)) :
    t * ((s0 - Sig) / Ms) * (Ms * (k * t) ^ 2 / 12 + Mf / (2 * k * t) - s0) + Ms * t * ((s0 - Sig) / Ms) ^ 2 / 2 = (-t) * (s0 - Sig) ^ 2 / (2 * Ms) := by
  subst eSig
  field_simp
  ring

/-- The midplane displacement Bt·sin(kx), minus t/2 times the slope of the deflection Amp·cos(kx), gives the tangential displacement (Bt + k·t·Amp/2)·sin(kx) of the skin's underside. -/
theorem tangential_displacement_of_skin_underside (x k t Amp Bt : ℝ) (hx : 0 < x) (hk : 0 < k) (ht : 0 < t) (hAmp : 0 < Amp) :
    Bt * sin (k * x) - t / 2 * deriv (fun x ↦ Amp * cos (k * x)) x = (Bt + k * t * Amp / 2) * sin (k * x) := by
  have hder : HasDerivAt (fun x ↦ Amp * cos (k * x)) _ x :=
    ((hasDerivAt_id' _).const_mul k).cos.const_mul Amp
  rw [hder.deriv]
  ring

/-- With the constants ab and bb of the fully bonded interface, the stored energy [ab·Amp + (ab − bb)·Vt]/4 of the resist equals (Mf·k/8)·[Amp² + chiS·(Vt + gamS·Amp)²]. Here chiS = 4(1 − nu)²/(3 − 4·nu) and gamS = (1 − 2·nu)/(2(1 − nu)). -/
theorem bonded_resist_energy_as_completed_square (k Amp Mf Vt nu chiS gamS Ufb Gm ab bb : ℝ) (hk : 0 < k) (hAmp : 0 < Amp) (hMf : 0 < Mf)
    (hnu : 0 < nu) (hne : 3 - 4 * nu ≠ 0) (hne1 : 2 * (1 - nu) ≠ 0)
    (echiS : chiS = 4 * (1 - nu) ^ 2 / (3 - 4 * nu))
    (egamS : gamS = (1 - 2 * nu) / (2 * (1 - nu)))
    (eUfb : Ufb = Mf * k / 8 * (Amp ^ 2 + chiS * (Vt + gamS * Amp) ^ 2))
    (eGm : Gm = (1 - nu) * Mf / 2)
    (eab : ab = 2 * Gm * k * (2 * (1 - nu) * Amp + (1 - 2 * nu) * Vt) / (3 - 4 * nu))
    (ebb : bb = 2 * Gm * k * (Amp - Vt) / (3 - 4 * nu)) :
    (ab * Amp + (ab - bb) * Vt) / 4 = Ufb := by
  subst ebb eab eGm eUfb egamS echiS
  grind

/-- For an incompressible resist, nu = 1/2, the relative correction (2/3)·chiS·(gamS + q/2)² in the upper bound on the bonded wrinkling threshold reduces to (2/3)·q²/4. -/
theorem bonding_correction_for_incompressible_resist (q : ℝ) (hq : 0 < q) :
    2 / 3 * (4 * (1 - 1 / 2) ^ 2 / (3 - 4 * (1 / 2))) * ((1 - 2 * (1 / 2)) / (2 * (1 - 1 / 2)) + q / 2) ^ 2 = 2 / 3 * q ^ 2 / 4 := by
  ring

end WrinklingOfACompressedStiffSkin
